import Mathlib

/-!
# Energy gain per cycle and gap-dependent damping of a plate driven in step with its velocity

A plate of mass m and area A hangs on a spring of stiffness k at rest distance g from an electrode, with viscous damping coefficient b. A voltage V acts only while the plate moves toward the electrode, and the field is uniform. The motion is taken as nearly harmonic, with weak damping and small work per cycle.

Here lam = ε₀AV²/(2kg³) is the scaled drive, Qs = √(km)/b is the quality factor, and a is the amplitude divided by g. In units of kg², the stored energy is a²/2, the electrical work per cycle is 2·lam·a/(1 − a²), and the damping loss per cycle is πa²/Qs. Work minus loss, divided by a, approximates the amplitude change per cycle.

In a variant, the damping coefficient varies inversely with the instantaneous gap: b is multiplied by 1/(1 − y), where y is the displacement toward the electrode divided by g.
-/

open Real

namespace EnergyGainPerCycleAndGap

/-- For positive lam, Qs and a with a² ≠ 1, the electrical work minus the damping loss per cycle, divided by the amplitude a, equals 2/(1 − a²) times the difference between the drive lam and πa(1 − a²)/(2·Qs). -/
theorem net_work_per_cycle_over_amplitude (lam Qs a : ℝ) (hlam : 0 < lam) (hQs : 0 < Qs) (ha : 0 < a) (hne : 1 - a ^ 2 ≠ 0) :
    (2 * lam * a / (1 - a ^ 2) - π * a ^ 2 / Qs) / a = 2 / (1 - a ^ 2) * (lam - π * a * (1 - a ^ 2) / (2 * Qs)) := by
  field_simp

/-- For y > 0 with y ≠ 1, the mean of the damping factors 1/(1 − y) and 1/(1 + y) at the displacements +y and −y equals 1/(1 − y²). -/
theorem mean_damping_factor_at_opposite_displacements (y : ℝ) (hy : 0 < y) (hne : 1 - y ≠ 0) (hne1 : 1 - y ^ 2 ≠ 0) :
    (1 / (1 - y) + 1 / (1 + y)) / 2 = 1 / (1 - y ^ 2) := by
  field_simp
  ring

end EnergyGainPerCycleAndGap
